import Mathlib

/-!
# Apparent sublimation enthalpy of an element with diatomic and triatomic vapour

A pure condensed element X is in equilibrium with an ideal vapour of X₂ (suffix a) and X₃ (suffix b). The effect of pressure on the condensed phase is neglected. t is the inverse temperature 1/T and q the gas constant.

ha and hb are the enthalpies to form one mole of X₂ or X₃ from the condensed phase. They are taken as linear in temperature, with constant parts ea, eb and temperature coefficients ca, cb. wa and wb are the partial pressures along the saturation line, whose dependence on t is a premise; ba and bb are their constant prefactors. xa and xb are the mole fractions in the vapour, hx is the mean of ha and hb weighted with them (the apparent enthalpy per mole of vapour molecules), and nb is the mean number of atoms per vapour molecule.
-/

open Real

namespace ApparentSublimationEnthalpyOfAnElement

/-- The derivative of the logarithm of the total vapour pressure with respect to 1/T, multiplied by minus the gas constant, is the mean of the two formation enthalpies weighted with the mole fractions. -/
theorem total_pressure_slope_eq_apparent_enthalpy (t q ea eb ca cb ba bb ha hb wa wb xa xb hx : ℝ) (ht : 0 < t) (hq : 0 < q) (hea : 0 < ea)
    (heb : 0 < eb) (hca : 0 < ca) (hcb : 0 < cb) (hba : 0 < ba) (hbb : 0 < bb)
    (eha : ha = ea + ca / t) (ehb : hb = eb + cb / t)
    (ewa : wa = ba * exp ((-(ea * t + ca * log t)) / q))
    (ewb : wb = bb * exp ((-(eb * t + cb * log t)) / q)) (exa : xa = wa / (wa + wb))
    (exb : xb = wb / (wa + wb)) (ehx : hx = xa * ha + xb * hb) :
    (-q) * deriv (fun t ↦ log (ba * exp ((-(ea * t + ca * log t)) / q) + bb * exp ((-(eb * t + cb * log t)) / q))) t = hx := by
  subst ehx exb exa ewb ewa ehb eha
  have hder : HasDerivAt (fun t ↦ log (ba * exp ((-(ea * t + ca * log t)) / q) + bb * exp ((-(eb * t + cb * log t)) / q))) _ t :=
    ((((((hasDerivAt_id' _).const_mul ea).fun_add (((hasDerivAt_id' _).log (by positivity)).const_mul ca)).fun_neg.div_const q).exp.const_mul ba).fun_add (((((hasDerivAt_id' _).const_mul eb).fun_add (((hasDerivAt_id' _).log (by positivity)).const_mul cb)).fun_neg.div_const q).exp.const_mul bb)).log (by positivity)
  rw [hder.deriv]
  field_simp
  ring

/-- Each partial pressure is multiplied by the number of atoms in its molecule, and the two are added. The derivative of the logarithm of this sum with respect to 1/T, multiplied by minus the gas constant, is the mean formation enthalpy weighted with the share of the vapour's atoms in each kind of molecule. -/
theorem atom_weighted_pressure_slope_eq_atom_weighted_enthalpy (t q ea eb ca cb ba bb ha hb wa wb xa xb : ℝ) (ht : 0 < t) (hq : 0 < q) (hea : 0 < ea)
    (heb : 0 < eb) (hca : 0 < ca) (hcb : 0 < cb) (hba : 0 < ba) (hbb : 0 < bb)
    (eha : ha = ea + ca / t) (ehb : hb = eb + cb / t)
    (ewa : wa = ba * exp ((-(ea * t + ca * log t)) / q))
    (ewb : wb = bb * exp ((-(eb * t + cb * log t)) / q)) (exa : xa = wa / (wa + wb))
    (exb : xb = wb / (wa + wb)) :
    (-q) * deriv (fun t ↦ log (2 * (ba * exp ((-(ea * t + ca * log t)) / q)) + 3 * (bb * exp ((-(eb * t + cb * log t)) / q)))) t = (2 * xa * ha + 3 * xb * hb) / (2 * xa + 3 * xb) := by
  subst exb exa ewb ewa ehb eha
  have hder : HasDerivAt (fun t ↦ log (2 * (ba * exp ((-(ea * t + ca * log t)) / q)) + 3 * (bb * exp ((-(eb * t + cb * log t)) / q)))) _ t :=
    (((((((hasDerivAt_id' _).const_mul ea).fun_add (((hasDerivAt_id' _).log (by positivity)).const_mul ca)).fun_neg.div_const q).exp.const_mul ba).const_mul 2).fun_add ((((((hasDerivAt_id' _).const_mul eb).fun_add (((hasDerivAt_id' _).log (by positivity)).const_mul cb)).fun_neg.div_const q).exp.const_mul bb).const_mul 3)).log (by positivity)
  rw [hder.deriv]
  field_simp
  ring

/-- The atom-weighted mean formation enthalpy minus the apparent enthalpy equals the covariance of atom number and formation enthalpy over the vapour molecules, divided by the mean number of atoms per molecule. -/
theorem atom_weighted_enthalpy_sub_apparent_enthalpy (t q ea eb ca cb ba bb ha hb wa wb xa xb hx nb : ℝ) (ht : 0 < t) (hq : 0 < q)
    (hea : 0 < ea) (heb : 0 < eb) (hca : 0 < ca) (hcb : 0 < cb) (hba : 0 < ba) (hbb : 0 < bb)
    (eha : ha = ea + ca / t) (ehb : hb = eb + cb / t)
    (ewa : wa = ba * exp ((-(ea * t + ca * log t)) / q))
    (ewb : wb = bb * exp ((-(eb * t + cb * log t)) / q)) (exa : xa = wa / (wa + wb))
    (exb : xb = wb / (wa + wb)) (ehx : hx = xa * ha + xb * hb) (enb : nb = 2 * xa + 3 * xb) :
    (2 * xa * ha + 3 * xb * hb) / nb - hx = (xa * (2 - nb) * (ha - hx) + xb * (3 - nb) * (hb - hx)) / nb := by
  subst enb ehx exb exa ewb ewa ehb eha
  field_simp
  ring

end ApparentSublimationEnthalpyOfAnElement
